import Mathlib

/-!
# Grinding a wafer on a conical chuck: identities of the four-radius model

A wafer of radius rs, clamped on a conical chuck (height −gs·r at distance r from the rotation axis), is ground by a rigid circular edge of radius Rs passing over the axis. The horizontal coordinate X points from the axis to the wheel centre; Y is perpendicular. For small slope gs and small tilts, the thickness at x = r/rs is ζ+ax²−bx√(1−εx²)+Hx, with wheel height ζ, scaled wheel tilts a and b, chuck drop H = gs·rs and ε = (rs/(2Rs))² < 1. The thicknesses t0, t1, t2, t3 at x = 0, 1/4, 3/4, 1 receive weights c0, c1, c2, c3 in S = c1·t1+c3·t3−c0·t0−c2·t2, which serves to bound their range from below. P, Q, U stand for √(1−ε/16), √(1−9ε/16), √(1−ε); the theorems assume only their positivity. D abbreviates P+5Q−4U.
-/

open Real

namespace GrindingAWaferOnAConical

/-- A point with X = r²/(2Rs) and Y² = r²(1 − r²/(4Rs²)) satisfies X² + Y² = r², so it lies at distance r from the rotation axis. -/
theorem edge_point_at_distance_r_from_axis (r Rs : ℝ) (hr : 0 < r) (hRs : 0 < Rs) :
    (r ^ 2 / (2 * Rs)) ^ 2 + r ^ 2 * (1 - r ^ 2 / (4 * Rs ^ 2)) = r ^ 2 := by
  ring

/-- A point with X = r²/(2Rs) and Y² = r²(1 − r²/(4Rs²)) satisfies (X − Rs)² + Y² = Rs², the equation of the cutting edge. -/
theorem edge_point_on_wheel_circle (r Rs : ℝ) (hr : 0 < r) (hRs : 0 < Rs) :
    (r ^ 2 / (2 * Rs) - Rs) ^ 2 + r ^ 2 * (1 - r ^ 2 / (4 * Rs ^ 2)) = Rs ^ 2 := by
  field_simp
  ring

/-- The weights satisfy c1/16 + c3 = 9·c2/16, so the coefficient of the scaled tilt a in S vanishes. -/
theorem tilt_a_cancels_in_weighted_combination (P Q U c1 c2 c3 : ℝ) (hP : 0 < P) (hQ : 0 < Q) (hU : 0 < U)
    (ec1 : c1 = 12 * (4 * Q - 3 * U)) (ec2 : c2 = 4 * (4 * P - U))
    (ec3 : c3 = 3 * (3 * P - Q)) :
    c1 / 16 + c3 = 9 * c2 / 16 := by
  subst ec3 ec2 ec1
  ring

/-- The weights satisfy c1·P/4 + c3·U = 3·c2·Q/4, so the coefficient of the scaled tilt b in S vanishes. -/
theorem tilt_b_cancels_in_weighted_combination (P Q U c1 c2 c3 : ℝ) (hP : 0 < P) (hQ : 0 < Q) (hU : 0 < U)
    (ec1 : c1 = 12 * (4 * Q - 3 * U)) (ec2 : c2 = 4 * (4 * P - U))
    (ec3 : c3 = 3 * (3 * P - Q)) :
    c1 * P / 4 + c3 * U = 3 * c2 * Q / 4 := by
  subst ec3 ec2 ec1
  ring

/-- The coefficient of the chuck drop H in S, namely c1/4 + c3 − 3·c2/4, equals 3(3Q − P − 2U). -/
theorem chuck_drop_coefficient_in_weighted_combination (P Q U c1 c2 c3 : ℝ) (hP : 0 < P) (hQ : 0 < Q) (hU : 0 < U)
    (ec1 : c1 = 12 * (4 * Q - 3 * U)) (ec2 : c2 = 4 * (4 * P - U))
    (ec3 : c3 = 3 * (3 * P - Q)) :
    c1 / 4 + c3 - 3 * c2 / 4 = 3 * (3 * Q - P - 2 * U) := by
  subst ec3 ec2 ec1
  ring

/-- The expression Hε/32, the leading term of the least thickness variation for small ε, equals gs·rs³/(128Rs²) when written with the chuck slope, wafer radius and wheel radius. -/
theorem leading_variation_term_in_original_variables (Rs gs rs : ℝ) (hRs : 0 < Rs) (hgs : 0 < gs) (hrs : 0 < rs) :
    gs * rs * (rs / (2 * Rs)) ^ 2 / 32 = gs * rs ^ 3 / (128 * Rs ^ 2) := by
  ring

end GrindingAWaferOnAConical
